import Mathlib

/-!
# Polishing time with a sequence of finer grits

A surface is polished in stages with ever finer grit. Grit of size a leaves damage to depth c·a and removes material at the rate k·a. Each stage also costs a changeover time τ. The size ratio r, previous grit size over current grit size, is the same in all stages. A stage with grit a that follows grit r·a removes the depth c·(r·a − w·a), so old damage remains to depth w·c·a. Here w lies between 0 (full removal) and 1 (earliest stop), and old cracks are assumed not to deepen. The symbol th stands for τ·k/c. With the number of stages treated as continuous and Q the ratio of the initial to the final grit size, the total time is (c·log Q/k)·(r − w + th)/log r. The factor (r − w + th)/log r is called the scaled total time.
-/

open Real

namespace PolishingTimeWithASequenceOf

/-- The derivative of the scaled total time (r − w + th)/log r with respect to the size ratio r is (r(log r − 1) − th + w)/(r(log r)²). -/
theorem deriv_scaled_total_time (r w th : ℝ) (hr : 0 < r) (hw : 0 < w) (hth : 0 < th) (hne : log r ≠ 0)
    (hne1 : r * (log r) ^ 2 ≠ 0) :
    deriv (fun r ↦ (r - w + th) / log r) r = (r * (log r - 1) - th + w) / (r * (log r) ^ 2) := by
  have hder : HasDerivAt (fun r ↦ (r - w + th) / log r) _ r :=
    (((hasDerivAt_id' _).sub_const w).add_const th).fun_div ((hasDerivAt_id' _).log (by positivity)) hne
  rw [hder.deriv]
  field_simp
  ring

/-- The left side of the condition r(log r − 1) = th − w for a stationary total time has the slope log r as a function of the size ratio r. -/
theorem deriv_optimum_condition_lhs (r : ℝ) (hr : 0 < r) :
    deriv (fun r ↦ r * (log r - 1)) r = log r := by
  have hder : HasDerivAt (fun r ↦ r * (log r - 1)) _ r :=
    (hasDerivAt_id' _).fun_mul (((hasDerivAt_id' _).log (by positivity)).sub_const 1)
  rw [hder.deriv]
  field_simp
  ring

/-- If the size ratio r is kept at the value that satisfies the full-removal condition r(log r − 1) = th, the scaled total time with old damage left according to w is r − w/log r. -/
theorem scaled_time_at_full_removal_ratio (r w : ℝ) (hr : 0 < r) (hw : 0 < w) (hne : log r ≠ 0) :
    (r - w + r * (log r - 1)) / log r = r - w / log r := by
  field_simp
  ring

end PolishingTimeWithASequenceOf
